import Mathlib

/-!
# Sensitivity of inferred sleep-transistor model parameters to delay and voltage readings

An n-channel sleep transistor (the footer) joins the virtual ground of a logic block to true ground. The block's delay is taken as proportional to 1/(V − VL − Vx), with supply voltage V, logic threshold VL and steady virtual-ground voltage Vx. The footer, with its gate at V and its source and body at ground, obeys the gradual-channel square law with constant mobility.

One test footer gives the readings: x is the value of Vx with this footer in place, T0 the delay at Vx = 0, T1 the delay with the footer in place, and q the block current. The footer's channel width-to-length ratio is r, and y = V − VH, where VH is its threshold. Two parameters are inferred: fu = V − VL, and fk, the product of mobility and gate capacitance per area.
-/

open Real

namespace SensitivityOfInferredSleepTransistorModel

/-- The logarithmic derivative of the inferred V − VL with respect to the delay with the footer in place is −T0/(T1 − T0), at fixed x and T0. -/
theorem logic_overdrive_log_sensitivity_to_footer_delay (x T0 T1 fu : ℝ) (hx : 0 < x) (hT0 : 0 < T0) (hT1 : 0 < T1) (hne : T1 - T0 ≠ 0)
    (hne1 : fu ≠ 0) (efu : fu = x * T1 / (T1 - T0)) :
    T1 * deriv (fun T1 ↦ x * T1 / (T1 - T0)) T1 / fu = (-T0) / (T1 - T0) := by
  subst efu
  have hder : HasDerivAt (fun T1 ↦ x * T1 / (T1 - T0)) _ T1 :=
    ((hasDerivAt_id' _).const_mul x).fun_div ((hasDerivAt_id' _).sub_const T0) hne
  rw [hder.deriv]
  field_simp
  ring

/-- The logarithmic derivative of the inferred V − VL with respect to the delay at zero virtual-ground voltage is T0/(T1 − T0), at fixed x and T1. -/
theorem logic_overdrive_log_sensitivity_to_bypassed_delay (x T0 T1 fu : ℝ) (hx : 0 < x) (hT0 : 0 < T0) (hT1 : 0 < T1) (hne : T1 - T0 ≠ 0)
    (hne1 : fu ≠ 0) (efu : fu = x * T1 / (T1 - T0)) :
    T0 * deriv (fun T0 ↦ x * T1 / (T1 - T0)) T0 / fu = T0 / (T1 - T0) := by
  subst efu
  have hder : HasDerivAt (fun T0 ↦ x * T1 / (T1 - T0)) _ T0 :=
    (hasDerivAt_const _ (x * T1)).fun_div ((hasDerivAt_id' _).const_sub T1) hne
  rw [hder.deriv]
  field_simp
  ring

/-- The logarithmic derivative of the inferred product of mobility and gate capacitance per area with respect to the virtual-ground voltage is −(y − x)/(y − x/2), at fixed current, aspect ratio and y. -/
theorem transconductance_parameter_log_sensitivity_to_virtual_ground_voltage (x y q r fk : ℝ) (hx : 0 < x) (hy : 0 < y) (hq : 0 < q) (hr : 0 < r)
    (hne : r * x * (y - x / 2) ≠ 0) (hne1 : fk ≠ 0) (hne2 : y - x / 2 ≠ 0)
    (efk : fk = q / (r * x * (y - x / 2))) :
    x * deriv (fun x ↦ q / (r * x * (y - x / 2))) x / fk = (-(y - x)) / (y - x / 2) := by
  subst efk
  have hder : HasDerivAt (fun x ↦ q / (r * x * (y - x / 2))) _ x :=
    (hasDerivAt_const _ q).fun_div (((hasDerivAt_id' _).const_mul r).fun_mul (((hasDerivAt_id' _).div_const 2).const_sub y)) hne
  rw [hder.deriv]
  field_simp
  ring

end SensitivityOfInferredSleepTransistorModel
